import Mathlib

/-!
# Lithium compensation error from thermally generated carriers

A p-type region with uniform acceptor concentration N_A extends from a lithium-rich contact at xs = 0 to the p contact at xs = Ws. The voltage Vs drives a field Vs/Ws, taken as uniform, towards increasing position xs. Carriers are generated at the uniform rate Gs per volume and do not recombine; no holes cross xs = 0 and no electrons cross xs = Ws. Lithium donors rearrange until the region is neutral, so the compensation error N_Li − N_A equals the electron concentration minus the hole concentration.

The electron and hole mobilities are mns and mps. With drift alone, the error is err = (Gs·Ws/Vs)·((Ws − xs)/mns − xs/mps). With diffusion, vts = k_BT/q is the thermal voltage, mns·vts and mps·vts are the diffusion coefficients, and ls = vts·Ws/Vs is a length. The electron and hole concentrations ns and ps then include exponential contact terms with amplitudes cn and cp.
-/

open Real

namespace LithiumCompensationErrorFromThermallyGenerated

/-- The drift-only compensation error equals the concentration Gs·Ws²/(mns·Vs) times the factor 1 − (1 + mns/mps)·xs/Ws, which depends only on the mobility ratio and the relative position. -/
theorem drift_error_scaling_form (xs Ws Vs Gs mns mps err : ℝ) (hxs : 0 < xs) (hWs : 0 < Ws) (hVs : 0 < Vs) (hGs : 0 < Gs)
    (hmns : 0 < mns) (hmps : 0 < mps)
    (eerr : err = Gs * Ws / Vs * ((Ws - xs) / mns - xs / mps)) :
    err = Gs * Ws ^ 2 / (mns * Vs) * (1 - (1 + mns / mps) * xs / Ws) := by
  subst eerr
  field_simp
  ring

/-- The drift-only compensation error equals its value at the p contact, −Gs·Ws²/(mps·Vs), an acceptor excess, times the factor 1 − (1 + mps/mns)·(1 − xs/Ws). -/
theorem drift_error_expressed_from_p_contact (xs Ws Vs Gs mns mps err : ℝ) (hxs : 0 < xs) (hWs : 0 < Ws) (hVs : 0 < Vs) (hGs : 0 < Gs)
    (hmns : 0 < mns) (hmps : 0 < mps)
    (eerr : err = Gs * Ws / Vs * ((Ws - xs) / mns - xs / mps)) :
    err = (-Gs) * Ws ^ 2 / (mps * Vs) * (1 - (1 + mps / mns) * (1 - xs / Ws)) := by
  subst eerr
  field_simp
  ring

/-- For the hole concentration ps = Gs·(xs + ls)·Ws/(mps·Vs) + cp·exp(−(Ws − xs)/ls), the drift and diffusion fluxes towards the p contact add up to Gs·xs. -/
theorem hole_profile_satisfies_drift_diffusion_flux_equation (xs Ws Vs Gs mps vts cp ls ps : ℝ) (hxs : 0 < xs) (hWs : 0 < Ws) (hVs : 0 < Vs)
    (hGs : 0 < Gs) (hmps : 0 < mps) (hvts : 0 < vts) (hcp : 0 < cp)
    (els : ls = vts * Ws / Vs)
    (eps : ps = Gs * (xs + ls) * Ws / (mps * Vs) + cp * exp ((-(Ws - xs)) / ls)) :
    mps * Vs / Ws * ps - mps * vts * deriv (fun xs ↦ Gs * (xs + vts * Ws / Vs) * Ws / (mps * Vs) + cp * exp ((-(Ws - xs)) / (vts * Ws / Vs))) xs = Gs * xs := by
  subst eps els
  have hder : HasDerivAt (fun xs ↦ Gs * (xs + vts * Ws / Vs) * Ws / (mps * Vs) + cp * exp ((-(Ws - xs)) / (vts * Ws / Vs))) _ xs :=
    (((((hasDerivAt_id' _).add_const (vts * Ws / Vs)).const_mul Gs).mul_const Ws).div_const (mps * Vs)).fun_add ((((hasDerivAt_id' _).const_sub Ws).fun_neg.div_const (vts * Ws / Vs)).exp.const_mul cp)
  rw [hder.deriv]
  field_simp
  ring

/-- For the electron concentration ns = Gs·(Ws − xs + ls)·Ws/(mns·Vs) + cn·exp(−xs/ls), the drift and diffusion fluxes towards the lithium-rich contact add up to Gs·(Ws − xs). -/
theorem electron_profile_satisfies_drift_diffusion_flux_equation (xs Ws Vs Gs mns vts cn ls ns : ℝ) (hxs : 0 < xs) (hWs : 0 < Ws) (hVs : 0 < Vs)
    (hGs : 0 < Gs) (hmns : 0 < mns) (hvts : 0 < vts) (hcn : 0 < cn)
    (els : ls = vts * Ws / Vs)
    (ens : ns = Gs * (Ws - xs + ls) * Ws / (mns * Vs) + cn * exp ((-xs) / ls)) :
    mns * Vs / Ws * ns + mns * vts * deriv (fun xs ↦ Gs * (Ws - xs + vts * Ws / Vs) * Ws / (mns * Vs) + cn * exp ((-xs) / (vts * Ws / Vs))) xs = Gs * (Ws - xs) := by
  subst ens els
  have hder : HasDerivAt (fun xs ↦ Gs * (Ws - xs + vts * Ws / Vs) * Ws / (mns * Vs) + cn * exp ((-xs) / (vts * Ws / Vs))) _ xs :=
    ((((((hasDerivAt_id' _).const_sub Ws).add_const (vts * Ws / Vs)).const_mul Gs).mul_const Ws).div_const (mns * Vs)).fun_add (((hasDerivAt_id' _).fun_neg.div_const (vts * Ws / Vs)).exp.const_mul cn)
  rw [hder.deriv]
  field_simp
  ring

/-- With both exponential contact terms set to zero, the electron concentration minus the hole concentration of the drift-diffusion profiles equals the drift-only error plus the position-independent shift (Gs·Ws·ls/Vs)·(1/mns − 1/mps). -/
theorem diffusion_shift_of_error_without_contact_terms (xs Ws Vs Gs mns mps vts err ls : ℝ) (hxs : 0 < xs) (hWs : 0 < Ws) (hVs : 0 < Vs)
    (hGs : 0 < Gs) (hmns : 0 < mns) (hmps : 0 < mps) (hvts : 0 < vts)
    (eerr : err = Gs * Ws / Vs * ((Ws - xs) / mns - xs / mps)) (els : ls = vts * Ws / Vs) :
    Gs * (Ws - xs + vts * Ws / Vs) * Ws / (mns * Vs) + 0 * exp ((-xs) / (vts * Ws / Vs)) - (Gs * (xs + vts * Ws / Vs) * Ws / (mps * Vs) + 0 * exp ((-(Ws - xs)) / (vts * Ws / Vs))) - err = Gs * Ws * ls / Vs * (1 / mns - 1 / mps) := by
  subst els eerr
  ring

end LithiumCompensationErrorFromThermallyGenerated
